import Mathlib

/-!
# Least-squares translation from three overlay marks

Three overlay marks on a wafer show how far the upper-layer pattern is displaced from the lower-layer pattern. The origin is the centroid of the marks, so they lie at (x1, y1), (x2, y2) and (−x1 − x2, −y1 − y2). The measured displacements, upper minus lower position, have x components p1, p2, p3 and y components q1, q2, q3. The model displacement at a point (x, y) is (tx + m·x − g·y, ty + m·y + g·x), with translation components tx and ty, magnification coefficient m and rotation coefficient g, positive for counter-clockwise rotation. The sum of squared residuals adds the squared differences between measured and model components over all three marks with equal weight. The means of the measured x and y components are txh and tyh.
-/

open Real

namespace LeastSquaresTranslationFromThreeOverlay

/-- The derivative of the sum of squared residuals with respect to the x translation tx is six times the difference between tx and the mean measured x displacement. -/
theorem deriv_sum_sq_residuals_x_translation (x1 x2 y1 y2 p1 p2 p3 q1 q2 q3 tx ty m g txh : ℝ) (etxh : txh = (p1 + p2 + p3) / 3) :
    deriv (fun tx ↦ (p1 - tx - m * x1 + g * y1) ^ 2 + (q1 - ty - m * y1 - g * x1) ^ 2 + ((p2 - tx - m * x2 + g * y2) ^ 2 + (q2 - ty - m * y2 - g * x2) ^ 2) + ((p3 - tx - m * ((-x1) - x2) + g * ((-y1) - y2)) ^ 2 + (q3 - ty - m * ((-y1) - y2) - g * ((-x1) - x2)) ^ 2)) tx = 6 * (tx - txh) := by
  subst etxh
  have hder : HasDerivAt (fun tx ↦ (p1 - tx - m * x1 + g * y1) ^ 2 + (q1 - ty - m * y1 - g * x1) ^ 2 + ((p2 - tx - m * x2 + g * y2) ^ 2 + (q2 - ty - m * y2 - g * x2) ^ 2) + ((p3 - tx - m * ((-x1) - x2) + g * ((-y1) - y2)) ^ 2 + (q3 - ty - m * ((-y1) - y2) - g * ((-x1) - x2)) ^ 2)) _ tx :=
    (((((((hasDerivAt_id' _).const_sub p1).sub_const (m * x1)).add_const (g * y1)).fun_pow 2).add_const ((q1 - ty - m * y1 - g * x1) ^ 2)).fun_add ((((((hasDerivAt_id' _).const_sub p2).sub_const (m * x2)).add_const (g * y2)).fun_pow 2).add_const ((q2 - ty - m * y2 - g * x2) ^ 2))).fun_add ((((((hasDerivAt_id' _).const_sub p3).sub_const (m * ((-x1) - x2))).add_const (g * ((-y1) - y2))).fun_pow 2).add_const ((q3 - ty - m * ((-y1) - y2) - g * ((-x1) - x2)) ^ 2))
  rw [hder.deriv]
  ring

/-- The derivative of the sum of squared residuals with respect to the y translation ty is six times the difference between ty and the mean measured y displacement. -/
theorem deriv_sum_sq_residuals_y_translation (x1 x2 y1 y2 p1 p2 p3 q1 q2 q3 tx ty m g tyh : ℝ) (etyh : tyh = (q1 + q2 + q3) / 3) :
    deriv (fun ty ↦ (p1 - tx - m * x1 + g * y1) ^ 2 + (q1 - ty - m * y1 - g * x1) ^ 2 + ((p2 - tx - m * x2 + g * y2) ^ 2 + (q2 - ty - m * y2 - g * x2) ^ 2) + ((p3 - tx - m * ((-x1) - x2) + g * ((-y1) - y2)) ^ 2 + (q3 - ty - m * ((-y1) - y2) - g * ((-x1) - x2)) ^ 2)) ty = 6 * (ty - tyh) := by
  subst etyh
  have hder : HasDerivAt (fun ty ↦ (p1 - tx - m * x1 + g * y1) ^ 2 + (q1 - ty - m * y1 - g * x1) ^ 2 + ((p2 - tx - m * x2 + g * y2) ^ 2 + (q2 - ty - m * y2 - g * x2) ^ 2) + ((p3 - tx - m * ((-x1) - x2) + g * ((-y1) - y2)) ^ 2 + (q3 - ty - m * ((-y1) - y2) - g * ((-x1) - x2)) ^ 2)) _ ty :=
    (((((((hasDerivAt_id' _).const_sub q1).sub_const (m * y1)).sub_const (g * x1)).fun_pow 2).const_add ((p1 - tx - m * x1 + g * y1) ^ 2)).fun_add ((((((hasDerivAt_id' _).const_sub q2).sub_const (m * y2)).sub_const (g * x2)).fun_pow 2).const_add ((p2 - tx - m * x2 + g * y2) ^ 2))).fun_add ((((((hasDerivAt_id' _).const_sub q3).sub_const (m * ((-y1) - y2))).sub_const (g * ((-x1) - x2))).fun_pow 2).const_add ((p3 - tx - m * ((-x1) - x2) + g * ((-y1) - y2)) ^ 2))
  rw [hder.deriv]
  ring

end LeastSquaresTranslationFromThreeOverlay
